import Mathlib

/-!
# Loss of fluorine atoms at the wall of a delivery tube

Fluorine atoms flow through a steel tube of radius a in steady plug flow at constant speed w and constant temperature. They are lost only at the wall, where each striking atom is lost with constant probability g. Their mean thermal speed is vv.

In the first theorem, s is the distance along the tube, n0 the number density of atoms at s = 0 and nn that at s. The density is taken as uniform over the cross-section and g as small compared with 1, so the wall is struck at the rate nn·vv/4 per unit area.

In the second theorem, n0 is the number density at the wall and Jw the net flux of atoms into the wall, per unit area and time. The angular distribution near the wall is taken proportional to 1 + 3·Jw·c/(n0·vv), with c the cosine of the angle to the outward normal, which gives a striking flux of n0·vv/4 + Jw/2.
-/

open Real

namespace LossOfFluorineAtomsAtThe

/-- The density profile n0·exp(−g·vv·s/(2·a·w)) satisfies the balance between the change of the atom flow along the tube and the loss at the wall. -/
theorem exponential_density_satisfies_wall_loss_balance (s a w g vv n0 nn : ℝ) (hs : 0 < s) (ha : 0 < a) (hw : 0 < w) (hg : 0 < g) (hvv : 0 < vv)
    (hn0 : 0 < n0) (enn : nn = n0 * exp ((-g) * vv * s / (2 * a * w))) :
    π * a ^ 2 * w * deriv (fun s ↦ n0 * exp ((-g) * vv * s / (2 * a * w))) s = (-2) * π * a * g * vv * nn / 4 := by
  subst enn
  have hder : HasDerivAt (fun s ↦ n0 * exp ((-g) * vv * s / (2 * a * w))) _ s :=
    (((hasDerivAt_id' _).const_mul ((-g) * vv)).div_const (2 * a * w)).exp.const_mul n0
  rw [hder.deriv]
  field_simp
  ring

/-- The net flux g·vv·n0/(4·(1 − g/2)) equals the loss probability times the striking flux, which itself contains half the net flux. -/
theorem net_wall_flux_eq_loss_probability_mul_striking_flux (g vv n0 Jw : ℝ) (hg : 0 < g) (hvv : 0 < vv) (hn0 : 0 < n0) (hne : 4 * (1 - g / 2) ≠ 0)
    (eJw : Jw = g * vv * n0 / (4 * (1 - g / 2))) :
    Jw = g * (n0 * vv / 4 + Jw / 2) := by
  subst eJw
  grind

end LossOfFluorineAtomsAtThe
